import Mathlib

/-!
# Superexchange through a ligand: algebra of the fourth-order splitting and its leading correction

Two holes occupy a symmetric metal–ligand–metal unit with one orbital per site. The hopping matrix element is −ts, Ds is the charge-transfer energy, Us and Vs are the on-site repulsions on metal and ligand, and Ws = 2Ds + Vs is the energy of two holes on the ligand. These are positive, except where Vs = 0 is stated. Abbreviate As = 1/Us + 2/Ws and Bs = 1/Us² + 2/Ws².

The exchange J is the lowest triplet energy minus the lowest singlet energy. Its small-hopping expansion is taken as given: the fourth-order term is J4s = (4ts⁴/Ds²)[1/Us + 2/(2Ds + Vs)], whose summands come from double occupation of a metal and of the ligand. The leading relative correction is −[6 − 2Ds(As² − Bs)/As]·ts²/Ds², and kaps is the coefficient in J ≈ J4s(1 − kaps·ts²/Ds²).
-/

open Real

namespace SuperexchangeThroughALigandAlgebraOf

/-- The fourth-order exchange J4s equals ts⁴/Ds³ times the dimensionless function 4/u + 8/(2 + v) of the ratios u = Us/Ds and v = Vs/Ds. -/
theorem fourth_order_exchange_scaling_form (ts Ds Us Vs J4s : ℝ) (hts : 0 < ts) (hDs : 0 < Ds) (hUs : 0 < Us) (hVs : 0 < Vs)
    (eJ4s : J4s = 4 * ts ^ 4 / Ds ^ 2 * (1 / Us + 2 / (2 * Ds + Vs))) :
    J4s = ts ^ 4 / Ds ^ 3 * (4 / (Us / Ds) + 8 / (2 + Vs / Ds)) := by
  subst eJ4s
  field_simp
  ring

/-- At the metal repulsion Us = Ds + Vs/2, the fourth-order exchange is twice its ligand (charge-transfer) term 8ts⁴/(Ds²·Ws). -/
theorem fourth_order_exchange_at_crossover_is_twice_ligand_term (ts Ds Vs Ws : ℝ) (hts : 0 < ts) (hDs : 0 < Ds) (hVs : 0 < Vs) (eWs : Ws = 2 * Ds + Vs) :
    4 * ts ^ 4 / Ds ^ 2 * (1 / (Ds + Vs / 2) + 2 / (2 * Ds + Vs)) = 2 * 8 * ts ^ 4 / (Ds ^ 2 * Ws) := by
  subst eWs
  field_simp
  ring

/-- At fixed Ds and Us, the bracket 1/Us + 2/(2Ds + Vs) of the fourth-order exchange has derivative −1/(2Ds²) with respect to the ligand repulsion Vs at Vs = 0. -/
theorem exchange_bracket_slope_at_zero_ligand_repulsion (Ds Us : ℝ) (hDs : 0 < Ds) (hUs : 0 < Us) (hne : 2 * Ds + 0 ≠ 0) :
    deriv (fun Vs ↦ 1 / Us + 2 / (2 * Ds + Vs)) 0 = (-1) / (2 * Ds ^ 2) := by
  have hder : HasDerivAt (fun Vs ↦ 1 / Us + 2 / (2 * Ds + Vs)) _ 0 :=
    ((hasDerivAt_const _ 2).fun_div ((hasDerivAt_id' _).const_add (2 * Ds)) (by positivity)).const_add (1 / Us)
  rw [hder.deriv]
  ring

/-- In the combination As² − Bs, which enters the leading correction to the exchange, the terms in 1/Us² cancel, leaving 4/(Us·Ws) + 2/Ws². -/
theorem inverse_square_metal_repulsion_cancels_in_correction (Ds Us Vs Ws As Bs : ℝ) (hDs : 0 < Ds) (hUs : 0 < Us) (hVs : 0 < Vs)
    (eWs : Ws = 2 * Ds + Vs) (eAs : As = 1 / Us + 2 / Ws)
    (eBs : Bs = 1 / Us ^ 2 + 2 / Ws ^ 2) :
    As ^ 2 - Bs = 4 / (Us * Ws) + 2 / Ws ^ 2 := by
  subst eBs eAs eWs
  field_simp
  ring

/-- The coefficient 6 − 2Ds(As² − Bs)/As of −ts²/Ds² in the relative correction to the exchange equals the closed form kaps = 6 − (4Ds/Ws)(2Ws + Us)/(Ws + 2Us). -/
theorem sixth_order_correction_coefficient_closed_form (Ds Us Vs Ws As Bs kaps : ℝ) (hDs : 0 < Ds) (hUs : 0 < Us) (hVs : 0 < Vs)
    (eWs : Ws = 2 * Ds + Vs) (eAs : As = 1 / Us + 2 / Ws)
    (eBs : Bs = 1 / Us ^ 2 + 2 / Ws ^ 2)
    (ekaps : kaps = 6 - 4 * Ds / Ws * (2 * Ws + Us) / (Ws + 2 * Us)) :
    6 - 2 * Ds * (As ^ 2 - Bs) / As = kaps := by
  subst ekaps eBs eAs eWs
  field_simp
  ring

end SuperexchangeThroughALigandAlgebraOf
